import Mathlib

/-!
# Heat conduction and creeping flow around a sphere in a temperature gradient

A sphere of radius a moves through a gas that is at rest far away and has a uniform temperature gradient there. To first order in the gradient and for vanishing Knudsen number, heat is only conducted and the gas obeys the Stokes equations. Gas and sphere have conductivities kg1 and kp1; gam is the gradient inside the sphere divided by the distant one. At distance r from the centre and angle th from the hot direction, the gas velocity has the components u_r = 2(A/r + B/r³) cos th and u_θ = (−A/r + B/r³) sin th. The viscosity is eta, srr the radial normal stress without the uniform background pressure, srt the shear stress. V is the sphere's velocity towards the hot side, −cc sin th the thermal creep velocity along θ. Ab and Bb are the values of A and B for this surface motion.
-/

open Real

namespace HeatConductionAndCreepingFlowAround

/-- The temperature field outside the sphere and the uniform gradient inside it give the same radial heat flux at the surface. -/
theorem heat_flux_continuous_at_surface (a kg1 kp1 gam : ℝ) (ha : 0 < a) (hkg1 : 0 < kg1) (hkp1 : 0 < kp1)
    (egam : gam = 3 * kg1 / (2 * kg1 + kp1)) :
    kg1 * deriv (fun r ↦ r + (kg1 - kp1) / (2 * kg1 + kp1) * a ^ 3 / r ^ 2) a = kp1 * gam := by
  subst egam
  have hder : HasDerivAt (fun r ↦ r + (kg1 - kp1) / (2 * kg1 + kp1) * a ^ 3 / r ^ 2) _ a :=
    (hasDerivAt_id' _).fun_add ((hasDerivAt_const _ ((kg1 - kp1) / (2 * kg1 + kp1) * a ^ 3)).fun_div ((hasDerivAt_id' _).fun_pow 2) (by positivity))
  rw [hder.deriv]
  field_simp
  ring

/-- With the coefficients Ab and Bb, the radial gas velocity at the surface equals the radial component of the sphere's velocity. -/
theorem radial_velocity_at_surface (th a V cc Ab Bb : ℝ) (hth : 0 < th) (ha : 0 < a) (hV : 0 < V) (hcc : 0 < cc)
    (eAb : Ab = a * (3 * V / 4 + cc / 2)) (eBb : Bb = (-a ^ 3) * (V / 4 + cc / 2)) :
    (2 * Ab / a + 2 * Bb / a ^ 3) * cos th = V * cos th := by
  subst eBb eAb
  field_simp
  ring

/-- With the coefficients Ab and Bb, the tangential gas velocity at the surface is the sum of the sphere's tangential velocity component and the creep velocity. -/
theorem tangential_velocity_at_surface (th a V cc Ab Bb : ℝ) (hth : 0 < th) (ha : 0 < a) (hV : 0 < V) (hcc : 0 < cc)
    (eAb : Ab = a * (3 * V / 4 + cc / 2)) (eBb : Bb = (-a ^ 3) * (V / 4 + cc / 2)) :
    ((-Ab) / a + Bb / a ^ 3) * sin th = (-(V + cc)) * sin th := by
  subst eBb eAb
  field_simp
  ring

/-- For positive A and B, the flow's pressure term and the radial derivative of its radial velocity add up to a normal stress with one part in 1/r² and one in 1/r⁴. -/
theorem normal_stress_of_stokes_flow (r th eta A B srr : ℝ) (hr : 0 < r) (hth : 0 < th) (heta : 0 < eta) (hA : 0 < A)
    (hB : 0 < B)
    (esrr : srr = (-2) * eta * A * cos th / r ^ 2 + 2 * eta * deriv (fun r ↦ (2 * A / r + 2 * B / r ^ 3) * cos th) r) :
    srr = (-(6 * eta * A / r ^ 2 + 12 * eta * B / r ^ 4)) * cos th := by
  subst esrr
  have hder : HasDerivAt (fun r ↦ (2 * A / r + 2 * B / r ^ 3) * cos th) _ r :=
    (((hasDerivAt_const _ (2 * A)).fun_div (hasDerivAt_id' _) (by positivity)).fun_add ((hasDerivAt_const _ (2 * B)).fun_div ((hasDerivAt_id' _).fun_pow 3) (by positivity))).mul_const (cos th)
  rw [hder.deriv]
  field_simp
  ring

/-- For positive A and B, the shear stress of the flow is −6 eta B sin th / r⁴, with no contribution from A. -/
theorem shear_stress_of_stokes_flow (r th eta A B srt : ℝ) (hr : 0 < r) (hth : 0 < th) (heta : 0 < eta) (hA : 0 < A)
    (hB : 0 < B)
    (esrt : srt = eta * (r * deriv (fun r ↦ ((-A) / r + B / r ^ 3) * sin th / r) r + deriv (fun th ↦ (2 * A / r + 2 * B / r ^ 3) * cos th) th / r)) :
    srt = (-6) * eta * B * sin th / r ^ 4 := by
  subst esrt
  have hder1 : HasDerivAt (fun r ↦ ((-A) / r + B / r ^ 3) * sin th / r) _ r :=
    ((((hasDerivAt_const _ (-A)).fun_div (hasDerivAt_id' _) (by positivity)).fun_add ((hasDerivAt_const _ B).fun_div ((hasDerivAt_id' _).fun_pow 3) (by positivity))).mul_const (sin th)).fun_div (hasDerivAt_id' _) (by positivity)
  have hder2 : HasDerivAt (fun th ↦ (2 * A / r + 2 * B / r ^ 3) * cos th) _ th :=
    (hasDerivAt_id' _).cos.const_mul (2 * A / r + 2 * B / r ^ 3)
  rw [hder1.deriv, hder2.deriv]
  field_simp
  ring

end HeatConductionAndCreepingFlowAround
